import Mathlib

/-!
# Bending of a linear molecule: vibrational character and ligand-field trace

The setting is the splitting of an orbital doublet when a linear molecule bends. In the first theorem, Nn is the number of nuclei, all on the z axis, and x is the angle of a rotation about that axis.

The second theorem concerns a model of FeCl₂: a metal d shell at the origin, with two ligands at fixed distance along (sin θ, 0, ±cos θ). Each ligand raises the d orbital of σ type about its bond by e_σ and the two of π type by e_π. Here t = sin θ and p = e_π/e_σ. The symbols hzz, hcc, hxy, hxz and hyz are the diagonal elements of the ligand matrix, in units of e_σ, for the orbitals z², x² − y², xy, xz and yz respectively. Their expressions in t and p are taken as hypotheses.
-/

open Real

namespace BendingOfALinearMoleculeVibrational

/-- For a rotation by x, subtracting the characters of the translations, 1 + 2 cos x, and of the two rotations of the frame, 2 cos x, from the character Nn(1 + 2 cos x) of all nuclear displacements leaves the vibrational character Nn − 1 + 2(Nn − 2) cos x. -/
theorem vibrational_character_of_axial_rotation (x Nn : ℝ) (hNn : 0 < Nn) :
    Nn * (1 + 2 * cos x) - (1 + 2 * cos x) - 2 * cos x = Nn - 1 + 2 * (Nn - 2) * cos x := by
  ring

/-- For t > 0 and p > 0, the five given diagonal elements of the ligand matrix sum to 2 + 4p in units of e_σ. The trace is thus 2e_σ + 4e_π, independent of the bending angle. -/
theorem ligand_matrix_trace_independent_of_bending (t p hcc hxy hxz hyz hzz : ℝ) (ht : 0 < t) (hp : 0 < p)
    (ehcc : hcc = 3 * t ^ 4 / 2 + 2 * p * t ^ 2 * (1 - t ^ 2)) (ehxy : hxy = 2 * p * t ^ 2)
    (ehxz : hxz = 6 * t ^ 2 * (1 - t ^ 2) + 2 * p * (1 - 2 * t ^ 2) ^ 2)
    (ehyz : hyz = 2 * p * (1 - t ^ 2))
    (ehzz : hzz = 2 * (1 - 3 * t ^ 2 / 2) ^ 2 + 6 * p * t ^ 2 * (1 - t ^ 2)) :
    hzz + hcc + hxy + hxz + hyz = 2 + 4 * p := by
  subst ehzz ehyz ehxz ehxy ehcc
  ring

end BendingOfALinearMoleculeVibrational
